import Mathlib

/-!
# Quartic double well with a transverse vibration that stiffens in the barrier

A particle tunnels along the mass-weighted coordinate x in the quartic double well V0 = w²(x² − a²)²/(8a²). The minima lie at x = ±a, and w is the angular frequency of small oscillations along x about them. Between the minima, sp = w(a² − x²)/(2a) is the speed in imaginary time.

The particle also vibrates across its path with angular frequency wt = r + g(1 − x²/a²), used where it is positive. Here r is the transverse frequency at x = ±a, and g > 0 is its increase at the barrier top x = 0. This vibration is assumed adiabatic: it keeps its quantum number n and adds the energy hb(n + ½)wt to V0, where hb is the reduced Planck constant ħ. The symbol bn abbreviates 4·hb·(n + ½)g/w².
-/

open Real

namespace QuarticDoubleWellWithATransverse

/-- In the quartic double well, the speed sp = w(a² − x²)/(2a) satisfies the zero-energy condition of imaginary-time motion, sp²/2 = V0. -/
theorem imaginary_time_speed_satisfies_zero_energy_condition (x a w V0 sp : ℝ) (ha : 0 < a) (hw : 0 < w)
    (eV0 : V0 = w ^ 2 * (x ^ 2 - a ^ 2) ^ 2 / (8 * a ^ 2))
    (esp : sp = w * (a ^ 2 - x ^ 2) / (2 * a)) :
    sp ^ 2 / 2 = V0 := by
  subst esp eV0
  ring

/-- The adiabatic potential, measured from the transverse energy hb(n + ½)r at x = ±a, equals w²[(x² − a² − bn)² − bn²]/(8a²). This is a quartic with the same x⁴ coefficient as V0, with x² − a² replaced by x² − (a² + bn), and lowered by the constant w²bn²/(8a²). -/
theorem adiabatic_potential_is_shifted_quartic_double_well (x a w r g hb n V0 bn wt : ℝ) (ha : 0 < a) (hw : 0 < w) (hr : 0 < r) (hg : 0 < g)
    (hhb : 0 < hb) (eV0 : V0 = w ^ 2 * (x ^ 2 - a ^ 2) ^ 2 / (8 * a ^ 2))
    (ebn : bn = 4 * hb * (n + 1 / 2) * g / w ^ 2) (ewt : wt = r + g * (1 - x ^ 2 / a ^ 2)) :
    V0 + hb * (n + 1 / 2) * (wt - r) = w ^ 2 * ((x ^ 2 - a ^ 2 - bn) ^ 2 - bn ^ 2) / (8 * a ^ 2) := by
  subst ewt ebn eV0
  field_simp
  ring

end QuarticDoubleWellWithATransverse
